import Mathlib

/-!
# Fast cathodic sweep of a redox monolayer: derivative steps

A redox monolayer on a metal electrode is reduced by one electron per site while the potential E falls at the constant rate v. The sites are equivalent, do not interact and stay attached; there is no ohmic drop. The rate constants follow the Butler–Volmer law with the formal potential E⁰ and the standard rate constant ks.

The symbols are y = −F(E − E⁰)/(RT), mm = RT·ks/(F·v) and the cathodic transfer coefficient a, where F is the Faraday constant, R the gas constant and T the temperature. Multiplied by RT/(F·v), the rate constants of reduction and oxidation become p = mm·exp(a·y) and q = mm·exp(−(1 − a)·y).
-/

open Real

namespace FastCathodicSweepOfARedox

/-- For y > 0, the derivative with respect to y of the fast-sweep oxidised fraction exp(−(mm/a)·exp(a·y)) is −p times this fraction. This is the rate law of reduction without the reverse reaction. -/
theorem deriv_fast_sweep_oxidised_fraction (y mm a : ℝ) (hy : 0 < y) (hmm : 0 < mm) (ha : 0 < a) :
    deriv (fun y ↦ exp ((-mm) / a * exp (a * y))) y = (-mm) * exp (a * y) * exp ((-mm) / a * exp (a * y)) := by
  have hder : HasDerivAt (fun y ↦ exp ((-mm) / a * exp (a * y))) _ y :=
    (((hasDerivAt_id' _).const_mul a).exp.const_mul ((-mm) / a)).exp
  rw [hder.deriv]
  field_simp

/-- For y > 0, the derivative of p/a − q/(1 − a) with respect to y is p + q, the sum of the dimensionless rate constants of reduction and oxidation. -/
theorem deriv_integrating_exponent_eq_sum_of_rate_constants (y mm a : ℝ) (hy : 0 < y) (hmm : 0 < mm) (ha : 0 < a) (hne : 1 - a ≠ 0) :
    deriv (fun y ↦ mm * exp (a * y) / a - mm * exp ((-(1 - a)) * y) / (1 - a)) y = mm * exp (a * y) + mm * exp ((-(1 - a)) * y) := by
  have hder : HasDerivAt (fun y ↦ mm * exp (a * y) / a - mm * exp ((-(1 - a)) * y) / (1 - a)) _ y :=
    ((((hasDerivAt_id' _).const_mul a).exp.const_mul mm).div_const a).fun_sub ((((hasDerivAt_id' _).const_mul (-(1 - a))).exp.const_mul mm).div_const (1 - a))
  rw [hder.deriv]
  field_simp
  ring

end FastCathodicSweepOfARedox
